import Mathlib

/-!
# Charging of an insulating layer on a pulsed sputtering target

An insulating layer (thickness dd, permittivity ep = ε₀εᵣ) on a sputtering target charges as a leak-free capacitor. Ions and emitted electrons supply the constant current density Jc; Maxwellian plasma electrons, with Ves = k_BTₑ/e, oppose it. Neglecting the sheath field, the layer voltage U obeys (ep/dd) dU/dtt = Jc[1 − exp((U − Ums)/Ves)], where tt is time and Ums the layer voltage at which the surface floats. Put w = exp(−U/Ves), with initial value w0s, and τ = ep·Ves/(Jc·dd).

Negative pulses of duration τ_on alternate with pauses of duration τ_off, when the target is at floating potential. A pulse multiplies w's distance from wq = exp(−Ums/Ves) by pa = exp(−τ_on/τ); a pause multiplies its distance from 1 by pb = exp(−τ_off/τ). wk is w at a pulse's end: arbitrary in the recurrence, the breakdown value in the survival margin.
-/

open Real

namespace ChargingOfAnInsulatingLayerOn

/-- The voltage U = −Ves·ln w, with w = wq + (w0s − wq)·exp(−tt/τ) assumed nonzero and wq = exp(−Ums/Ves), satisfies the charging equation in the form (ep/dd) dU/dtt = Jc(1 − wq/w). -/
theorem layer_voltage_solves_charging_equation (tt Jc ep dd Ves Ums w0s : ℝ) (htt : 0 < tt) (hJc : 0 < Jc) (hep : 0 < ep) (hdd : 0 < dd)
    (hVes : 0 < Ves) (hUms : 0 < Ums) (hw0s : 0 < w0s)
    (hne : exp ((-Ums) / Ves) + (w0s - exp ((-Ums) / Ves)) * exp ((-tt) * Jc * dd / (ep * Ves)) ≠ 0) :
    ep / dd * deriv (fun tt ↦ (-Ves) * log (exp ((-Ums) / Ves) + (w0s - exp ((-Ums) / Ves)) * exp ((-tt) * Jc * dd / (ep * Ves)))) tt = Jc * (1 - exp ((-Ums) / Ves) / (exp ((-Ums) / Ves) + (w0s - exp ((-Ums) / Ves)) * exp ((-tt) * Jc * dd / (ep * Ves)))) := by
  have hder : HasDerivAt (fun tt ↦ (-Ves) * log (exp ((-Ums) / Ves) + (w0s - exp ((-Ums) / Ves)) * exp ((-tt) * Jc * dd / (ep * Ves)))) _ tt :=
    (((((((hasDerivAt_id' _).fun_neg.mul_const Jc).mul_const dd).div_const (ep * Ves)).exp.const_mul (w0s - exp ((-Ums) / Ves))).const_add (exp ((-Ums) / Ves))).log hne).const_mul (-Ves)
  rw [hder.deriv]
  grind

/-- A pause, which takes wk to 1 − (1 − wk)·pb, followed by a pulse gives w the value wq(1 − pa) + pa(1 − pb) + pa·pb·wk. -/
theorem pause_then_pulse_gives_affine_recurrence (pa pb wq wk : ℝ) (hpa : 0 < pa) (hpb : 0 < pb) (hwq : 0 < wq) (hwk : 0 < wk) :
    wq + (1 - (1 - wk) * pb - wq) * pa = wq * (1 - pa) + pa * (1 - pb) + pa * pb * wk := by
  ring

/-- For pa·pb ≠ 1, the expression w* = [wq(1 − pa) + pa(1 − pb)]/(1 − pa·pb) for the fixed point of the pulse-to-pulse recurrence satisfies 1 − w* = (1 − pa)(1 − wq)/(1 − pa·pb). -/
theorem one_minus_fixed_point_factorizes (pa pb wq : ℝ) (hpa : 0 < pa) (hpb : 0 < pb) (hwq : 0 < wq) (hne : 1 - pa * pb ≠ 0) :
    1 - (wq * (1 - pa) + pa * (1 - pb)) / (1 - pa * pb) = (1 - pa) * (1 - wq) / (1 - pa * pb) := by
  field_simp
  ring

/-- With wk the value of w at breakdown, the survival margin wq(1 − pa) + pa(1 − pb) − wk(1 − pa·pb), which is w* − wk with the denominator 1 − pa·pb cleared, equals pa[1 − (1 − wk)·pb − wq] − (wk − wq). -/
theorem survival_margin_collected_in_pulse_factor (pa pb wq wk : ℝ) (hpa : 0 < pa) (hpb : 0 < pb) (hwq : 0 < wq) (hwk : 0 < wk) :
    wq * (1 - pa) + pa * (1 - pb) - wk * (1 - pa * pb) = pa * (1 - (1 - wk) * pb - wq) - (wk - wq) := by
  ring

end ChargingOfAnInsulatingLayerOn
